import Mathlib

/-!
# Current profile and transfer length of a wrap-around nanosheet contact

A metal contact surrounds a semiconductor nanosheet from z = 0, the edge facing the channel, to z = L. The current is steady, the body and the interface are ohmic and uniform, and the metal is an equipotential. The body potential is taken as uniform over each cross-section, and no current passes the end face at z = L.

r is the resistivity of the body, rc the specific interface resistivity (resistance times area), A the cross-sectional area of the body and P its contacted perimeter. V0 is the potential of the body minus that of the metal at z = 0. Iz is the current in the body at position z, positive toward increasing z, and LT = √(rc·A/(r·P)) is the transfer length. For a rectangular sheet contacted on all four faces, w is the width and t the thickness.
-/

open Real

namespace CurrentProfileAndTransferLengthOf

/-- For the potential profile V0·cosh((L − z)/LT)/cosh(L/LT), Ohm's law gives the body current A·V0/(r·LT)·sinh((L − z)/LT)/cosh(L/LT) at position z. -/
theorem body_current_from_potential_profile (z L r rc A P V0 Iz LT : ℝ) (hz : 0 < z) (hL : 0 < L) (hr : 0 < r) (hrc : 0 < rc)
    (hA : 0 < A) (hP : 0 < P) (hV0 : 0 < V0)
    (eIz : Iz = (-(A / r)) * deriv (fun z ↦ V0 * cosh ((L - z) / √(rc * A / (r * P))) / cosh (L / √(rc * A / (r * P)))) z)
    (eLT : LT = √(rc * A / (r * P))) :
    Iz = A * V0 / (r * LT) * sinh ((L - z) / LT) / cosh (L / LT) := by
  subst eLT eIz
  have hder : HasDerivAt (fun z ↦ V0 * cosh ((L - z) / √(rc * A / (r * P))) / cosh (L / √(rc * A / (r * P)))) _ z :=
    ((((hasDerivAt_id' _).const_sub L).div_const (√(rc * A / (r * P)))).cosh.const_mul V0).div_const (cosh (L / √(rc * A / (r * P))))
  rw [hder.deriv]
  ring

/-- For a rectangular sheet contacted on all four faces, the inverse square of the transfer length, with perimeter 2(w + t) and area w·t, equals (2r/rc)·(1/w + 1/t). -/
theorem inverse_sq_transfer_length_rectangular_sheet (r rc w t : ℝ) (hr : 0 < r) (hrc : 0 < rc) (hw : 0 < w) (ht : 0 < t) :
    2 * r / rc * (1 / w + 1 / t) = r * 2 * (w + t) / (rc * w * t) := by
  field_simp
  ring

end CurrentProfileAndTransferLengthOf
